import Mathlib

/-!
# Electrostatic interaction of two frozen screened atoms

Two neutral spherical atoms, with point nuclei of charges Z₁q and Z₂q (q is the elementary charge), interact by Coulomb's law. Their electron clouds stay rigid, and overlapping densities add. An isolated atom with nuclear charge Zq has the potential Zq·exp(−ks)/(4πε₀s), where s is the distance from its nucleus and k is its screening constant (inverse screening length). The screening constants of atoms 1 and 2 are k1 and k2, and r is the nuclear separation. Energies and forces are divided by A = Z₁Z₂q²/(4πε₀).

The interaction energy V is that of nucleus 2 and cloud 2 in the potential of atom 1: V/A = exp(−k1·r)/r − k2²·I. For k1 ≠ k2 the two-centre integral is I = (exp(−k2·r) − exp(−k1·r))/((k1² − k2²)r), which is taken as given. The theorems verify algebra and calculus steps of the derivation.
-/

open Real

namespace ElectrostaticInteractionOfTwoFrozenScreened

/-- The charge within radius s in units of Zq, given by Gauss's law as −s² times the s-derivative of exp(−ks)/s, equals (1 + ks)·exp(−ks). -/
theorem enclosed_charge_of_screened_potential (s k : ℝ) (hs : 0 < s) (hk : 0 < k) :
    (-s ^ 2) * deriv (fun s ↦ exp ((-k) * s) / s) s = (1 + k * s) * exp ((-k) * s) := by
  have hder : HasDerivAt (fun s ↦ exp ((-k) * s) / s) _ s :=
    ((hasDerivAt_id' _).const_mul (-k)).exp.fun_div (hasDerivAt_id' _) (by positivity)
  rw [hder.deriv]
  field_simp
  ring

/-- The electron number density divided by Z, given by minus the s-derivative of the enclosed charge (in units of Zq) over 4πs², equals k²·exp(−ks)/(4πs). -/
theorem electron_density_from_enclosed_charge (s k : ℝ) (hs : 0 < s) (hk : 0 < k) :
    (-deriv (fun s ↦ (1 + k * s) * exp ((-k) * s)) s) / (4 * π * s ^ 2) = k ^ 2 * exp ((-k) * s) / (4 * π * s) := by
  have hder : HasDerivAt (fun s ↦ (1 + k * s) * exp ((-k) * s)) _ s :=
    (((hasDerivAt_id' _).const_mul k).const_add 1).fun_mul ((hasDerivAt_id' _).const_mul (-k)).exp
  rw [hder.deriv]
  field_simp
  ring

/-- For k1 ≠ k2, with the closed form of I inserted, the energies of nucleus 2 and cloud 2 in the potential of atom 1 add up to V/A = (k1²·exp(−k1·r) − k2²·exp(−k2·r))/(r(k1² − k2²)). -/
theorem interaction_energy_for_unequal_screening (r k1 k2 : ℝ) (hr : 0 < r) (hk1 : 0 < k1) (hk2 : 0 < k2)
    (hne : (k1 ^ 2 - k2 ^ 2) * r ≠ 0) (hne1 : r * (k1 ^ 2 - k2 ^ 2) ≠ 0) :
    exp ((-k1) * r) / r - k2 ^ 2 * (exp ((-k2) * r) - exp ((-k1) * r)) / ((k1 ^ 2 - k2 ^ 2) * r) = (k1 ^ 2 * exp ((-k1) * r) - k2 ^ 2 * exp ((-k2) * r)) / (r * (k1 ^ 2 - k2 ^ 2)) := by
  grind

/-- The k-derivative of k²·exp(−kr), divided by 2k, equals (1 − kr/2)·exp(−kr). This is the factor multiplying A/r in the interaction energy for equal screening constants. -/
theorem equal_screening_factor_as_derivative (r k : ℝ) (hr : 0 < r) (hk : 0 < k) :
    deriv (fun k ↦ k ^ 2 * exp ((-k) * r)) k / (2 * k) = (1 - k * r / 2) * exp ((-k) * r) := by
  have hder : HasDerivAt (fun k ↦ k ^ 2 * exp ((-k) * r)) _ k :=
    ((hasDerivAt_id' _).fun_pow 2).fun_mul ((hasDerivAt_id' _).fun_neg.mul_const r).exp
  rw [hder.deriv]
  field_simp
  ring

/-- For k1 ≠ k2, subtracting from V/A the nuclear repulsion 1/r and the two nucleus–cloud attractions −(1 − exp(−k1·r))/r and −(1 − exp(−k2·r))/r leaves the cloud–cloud term [1 − (k1²·exp(−k2·r) − k2²·exp(−k1·r))/(k1² − k2²)]/r. -/
theorem cloud_cloud_repulsion_as_remainder (r k1 k2 : ℝ) (hr : 0 < r) (hk1 : 0 < k1) (hk2 : 0 < k2)
    (hne : r * (k1 ^ 2 - k2 ^ 2) ≠ 0) (hne1 : k1 ^ 2 - k2 ^ 2 ≠ 0) :
    (k1 ^ 2 * exp ((-k1) * r) - k2 ^ 2 * exp ((-k2) * r)) / (r * (k1 ^ 2 - k2 ^ 2)) - 1 / r + (1 - exp ((-k1) * r)) / r + (1 - exp ((-k2) * r)) / r = (1 - (k1 ^ 2 * exp ((-k2) * r) - k2 ^ 2 * exp ((-k1) * r)) / (k1 ^ 2 - k2 ^ 2)) / r := by
  field_simp
  ring

/-- At k2 = 0, where nucleus 2 is unscreened, the formula for V/A reduces to the screened Coulomb form exp(−k1·r)/r. -/
theorem screened_coulomb_energy_for_bare_nucleus (r k1 : ℝ) (hr : 0 < r) (hk1 : 0 < k1) (hne : r * (k1 ^ 2 - 0 ^ 2) ≠ 0) :
    (k1 ^ 2 * exp ((-k1) * r) - 0 ^ 2 * exp ((-0) * r)) / (r * (k1 ^ 2 - 0 ^ 2)) = exp ((-k1) * r) / r := by
  field_simp
  ring

/-- For k1 ≠ k2, the radial force −dV/dr divided by A equals (k1²(1 + k1·r)·exp(−k1·r) − k2²(1 + k2·r)·exp(−k2·r))/(r²(k1² − k2²)). -/
theorem radial_force_for_unequal_screening (r k1 k2 : ℝ) (hr : 0 < r) (hk1 : 0 < k1) (hk2 : 0 < k2)
    (hne : r * (k1 ^ 2 - k2 ^ 2) ≠ 0) (hne1 : r ^ 2 * (k1 ^ 2 - k2 ^ 2) ≠ 0) :
    -deriv (fun r ↦ (k1 ^ 2 * exp ((-k1) * r) - k2 ^ 2 * exp ((-k2) * r)) / (r * (k1 ^ 2 - k2 ^ 2))) r = (k1 ^ 2 * (1 + k1 * r) * exp ((-k1) * r) - k2 ^ 2 * (1 + k2 * r) * exp ((-k2) * r)) / (r ^ 2 * (k1 ^ 2 - k2 ^ 2)) := by
  have hder : HasDerivAt (fun r ↦ (k1 ^ 2 * exp ((-k1) * r) - k2 ^ 2 * exp ((-k2) * r)) / (r * (k1 ^ 2 - k2 ^ 2))) _ r :=
    ((((hasDerivAt_id' _).const_mul (-k1)).exp.const_mul (k1 ^ 2)).fun_sub (((hasDerivAt_id' _).const_mul (-k2)).exp.const_mul (k2 ^ 2))).fun_div ((hasDerivAt_id' _).mul_const (k1 ^ 2 - k2 ^ 2)) hne
  rw [hder.deriv]
  field_simp
  ring

/-- The logarithm of the ratio of the two terms in the numerator of the force, written as 2·ln(k1/k2) + ln((1 + k1·r)/(1 + k2·r)) − (k1 − k2)r, has the r-derivative (k1 − k2)·[1/((1 + k1·r)(1 + k2·r)) − 1]. -/
theorem derivative_of_log_ratio_of_force_terms (r k1 k2 : ℝ) (hr : 0 < r) (hk1 : 0 < k1) (hk2 : 0 < k2) :
    deriv (fun r ↦ 2 * log (k1 / k2) + log ((1 + k1 * r) / (1 + k2 * r)) - (k1 - k2) * r) r = (k1 - k2) * (1 / ((1 + k1 * r) * (1 + k2 * r)) - 1) := by
  have hder : HasDerivAt (fun r ↦ 2 * log (k1 / k2) + log ((1 + k1 * r) / (1 + k2 * r)) - (k1 - k2) * r) _ r :=
    ((((((hasDerivAt_id' _).const_mul k1).const_add 1).fun_div (((hasDerivAt_id' _).const_mul k2).const_add 1) (by positivity)).log (by positivity)).const_add (2 * log (k1 / k2))).fun_sub ((hasDerivAt_id' _).const_mul (k1 - k2))
  rw [hder.deriv]
  field_simp
  ring

end ElectrostaticInteractionOfTwoFrozenScreened
